import Mathlib

/-!
# Gibbs adsorption equation for dissolved salts

An aqueous solution has a flat surface facing its vapour at fixed temperature T. The salts are fully dissociated and ideally dilute, the surface is electrically neutral, and surface excesses are taken relative to water. The solution contains either MgCl₂ alone, at concentration x, or a surfactant salt NaA at concentration x together with NaCl at concentration s.

Apart from constants, the chemical potentials divided by RT are log x + 2 log(2x) for MgCl₂, log(x(x + s)) for NaA and log(s(x + s)) for NaCl.

The surfactant film has the constant excess g. When the dissolved ions are also excluded from a surface layer of thickness t, the excess of A⁻ is g − xt and that of Cl⁻ is −st. All symbols are numerical values, with x and s in mol/m³, g in mol/m² and t in m.
-/

open Real

namespace GibbsAdsorptionEquationForDissolvedSalts

/-- The derivative of the chemical potential of MgCl₂, divided by RT, with respect to the logarithm of its concentration is 3. -/
theorem mgcl2_chemical_potential_slope (x : ℝ) (hx : 0 < x) :
    x * deriv (fun x ↦ log x + 2 * log (2 * x)) x = 3 := by
  have hder : HasDerivAt (fun x ↦ log x + 2 * log (2 * x)) _ x :=
    ((hasDerivAt_id' _).log (by positivity)).fun_add ((((hasDerivAt_id' _).const_mul 2).log (by positivity)).const_mul 2)
  rw [hder.deriv]
  field_simp
  ring

/-- At fixed NaCl concentration s, the derivative of the chemical potential of NaA, divided by RT, with respect to log x is 1 + x/(x + s). -/
theorem surfactant_chemical_potential_slope_with_nacl (x s : ℝ) (hx : 0 < x) (hs : 0 < s) :
    x * deriv (fun x ↦ log (x * (x + s))) x = 1 + x / (x + s) := by
  have hder : HasDerivAt (fun x ↦ log (x * (x + s))) _ x :=
    ((hasDerivAt_id' _).fun_mul ((hasDerivAt_id' _).add_const s)).log (by positivity)
  rw [hder.deriv]
  field_simp

/-- With a surfactant film and an ion-free layer, the expression −g log(1 + s/x) + 2ts for the change in surface tension divided by RT satisfies the Gibbs adsorption equation as s varies at fixed x. -/
theorem tension_change_satisfies_gibbs_equation (x s g t : ℝ) (hx : 0 < x) (hs : 0 < s) (hg : 0 < g) (ht : 0 < t) :
    deriv (fun s ↦ (-g) * log (1 + s / x) + 2 * t * s) s = (-(g - x * t)) * deriv (fun s ↦ log (x * (x + s))) s + s * t * deriv (fun s ↦ log (s * (x + s))) s := by
  have hder1 : HasDerivAt (fun s ↦ (-g) * log (1 + s / x) + 2 * t * s) _ s :=
    (((((hasDerivAt_id' _).div_const x).const_add 1).log (by positivity)).const_mul (-g)).fun_add ((hasDerivAt_id' _).const_mul (2 * t))
  have hder2 : HasDerivAt (fun s ↦ log (x * (x + s))) _ s :=
    (((hasDerivAt_id' _).const_add x).const_mul x).log (by positivity)
  have hder3 : HasDerivAt (fun s ↦ log (s * (x + s))) _ s :=
    ((hasDerivAt_id' _).fun_mul ((hasDerivAt_id' _).const_add x)).log (by positivity)
  rw [hder1.deriv, hder2.deriv, hder3.deriv]
  field_simp
  ring

end GibbsAdsorptionEquationForDissolvedSalts
